import Mathlib

/-!
# Strain energy density of a coherent SiGe layer on a Si ridge

A SiGe layer grows coherently on a long Si ridge, with x across the ridge, y along it and z upward. The layer is linear elastic and isotropic, with Young's modulus Y > 0 and Poisson ratio nu > 0. The misfit f = (a_layer − a_Si)/a_layer, formed from the relaxed lattice parameters, is positive. The ridge top keeps the relaxed Si lattice parameter, so coherence fixes the strain along the ridge at −f. The model sets σ_zz and all shear stresses to zero, and tension counts as positive. The symbols s and sy are the stresses σ_xx across the ridge and σ_yy along it, and ex and ey are the strains ε_xx and ε_yy. Hooke's law reads ex = (s − nu·sy)/Y and ey = (sy − nu·s)/Y. The strain energy per volume is u = (s·ex + sy·ey)/2.
-/

open Real

namespace StrainEnergyDensityOfACoherent

/-- If the stress along the ridge is sy = −Y·f + nu·s, Hooke's law gives the strain ey = −f along the ridge for any transverse stress s. -/
theorem longitudinal_stress_gives_coherent_strain (Y nu f s sy ey : ℝ) (hY : 0 < Y) (hnu : 0 < nu) (hf : 0 < f)
    (esy : sy = (-Y) * f + nu * s) (eey : ey = (sy - nu * s) / Y) :
    ey = -f := by
  subst eey esy
  field_simp
  ring

/-- With sy = −Y·f + nu·s, Hooke's law gives the strain across the ridge as ex = (1 − nu²)·s/Y + nu·f. -/
theorem transverse_strain_from_transverse_stress (Y nu f s sy ex : ℝ) (hY : 0 < Y) (hnu : 0 < nu) (hf : 0 < f)
    (esy : sy = (-Y) * f + nu * s) (eex : ex = (s - nu * sy) / Y) :
    ex = (1 - nu ^ 2) * s / Y + nu * f := by
  subst eex esy
  field_simp
  ring

/-- With sy = −Y·f + nu·s and Hooke's law, the strain energy density is the sum of Y·f²/2, which is independent of the transverse stress s, and (1 − nu²)·s²/(2Y). -/
theorem energy_density_splits_into_misfit_and_transverse_terms (Y nu f s sy ex ey u : ℝ) (hY : 0 < Y) (hnu : 0 < nu) (hf : 0 < f)
    (esy : sy = (-Y) * f + nu * s) (eex : ex = (s - nu * sy) / Y)
    (eey : ey = (sy - nu * s) / Y) (eu : u = (s * ex + sy * ey) / 2) :
    u = Y * f ^ 2 / 2 + (1 - nu ^ 2) * s ^ 2 / (2 * Y) := by
  subst eu eey eex esy
  field_simp
  ring

/-- For nu ≠ 1, let the transverse stress take the blanket-layer value s = −Y·f/(1 − nu), with sy = −Y·f + nu·s and the strains from Hooke's law. The strain energy density (s·ex + sy·ey)/2 then equals Y·f²/(1 − nu). -/
theorem energy_density_at_blanket_layer_stress (Y nu f : ℝ) (hY : 0 < Y) (hnu : 0 < nu) (hf : 0 < f) (hne : 1 - nu ≠ 0) :
    ((-Y) * f / (1 - nu) * (((-Y) * f / (1 - nu) - nu * ((-Y) * f + nu * ((-Y) * f / (1 - nu)))) / Y) + ((-Y) * f + nu * ((-Y) * f / (1 - nu))) * (((-Y) * f + nu * ((-Y) * f / (1 - nu)) - nu * ((-Y) * f / (1 - nu))) / Y)) / 2 = Y * f ^ 2 / (1 - nu) := by
  field_simp
  ring

end StrainEnergyDensityOfACoherent
